import Mathlib

/-!
# Pair interactions and spin entropy in a magnetic binary alloy

Atoms A and B occupy a lattice, and each carries a spin. For a nearest-neighbour pair, p and q are the occupations of its two sites, 1 for A and 0 for B. Wpq is the chemical energy of the pair, with the values WAA, WAB and WBB for the three kinds of pair, and Vc = WAA + WBB − 2 WAB. JAA, JAB and JBB are the exchange constants, positive for a preference for parallel spins, and Dj = JAA + JBB − 2 JAB.

In the equiatomic B2 alloy with order parameter eta, neighbouring sites lie on different sublattices and are occupied independently. A is found with probability ca on one sublattice and cb on the other.

The spins are independent, with S = 1. The states M = −1, 0, 1 have weights exp(x M), where x is dimensionless. Their sum is 1 + 2 cosh x, and the reduced magnetisation is m = 2 sinh x / (1 + 2 cosh x).
-/

open Real

namespace PairInteractionsAndSpinEntropyIn

/-- The chemical energy of a pair is a constant, plus a term linear in the sum of the two occupations, plus Vc times their product. -/
theorem pair_chemical_energy_as_occupation_polynomial (p q WAA WAB WBB Vc Wpq : ℝ) (eVc : Vc = WAA + WBB - 2 * WAB)
    (eWpq : Wpq = WAA * p * q + WAB * (p * (1 - q) + (1 - p) * q) + WBB * (1 - p) * (1 - q)) :
    Wpq = WBB + (WAB - WBB) * (p + q) + Vc * p * q := by
  subst eWpq eVc
  ring

/-- The exchange constant averaged over the occupations of a neighbouring pair is (JAA + JBB + 2 JAB)/4 minus Dj eta²/4. -/
theorem mean_exchange_constant_in_b2_alloy (JAA JAB JBB eta Dj ca cb : ℝ) (heta : 0 < eta) (eDj : Dj = JAA + JBB - 2 * JAB)
    (eca : ca = (1 + eta) / 2) (ecb : cb = (1 - eta) / 2) :
    ca * cb * JAA + (ca * (1 - cb) + (1 - ca) * cb) * JAB + (1 - ca) * (1 - cb) * JBB = (JAA + JBB + 2 * JAB) / 4 - Dj * eta ^ 2 / 4 := by
  subst ecb eca eDj
  ring

/-- For x > 0, the derivative with respect to x of the entropy per spin in units of the Boltzmann constant, ln(1 + 2 cosh x) − x m, equals −x times the derivative of the reduced magnetisation m with respect to x. -/
theorem spin_one_entropy_derivative_eq_neg_x_mul_magnetisation_derivative (x : ℝ) (hx : 0 < x) :
    deriv (fun x ↦ log (1 + 2 * cosh x) - x * (2 * sinh x / (1 + 2 * cosh x))) x = (-x) * deriv (fun x ↦ 2 * sinh x / (1 + 2 * cosh x)) x := by
  have hder1 : HasDerivAt (fun x ↦ log (1 + 2 * cosh x) - x * (2 * sinh x / (1 + 2 * cosh x))) _ x :=
    ((((hasDerivAt_id' _).cosh.const_mul 2).const_add 1).log (by positivity)).fun_sub ((hasDerivAt_id' _).fun_mul (((hasDerivAt_id' _).sinh.const_mul 2).fun_div (((hasDerivAt_id' _).cosh.const_mul 2).const_add 1) (by positivity)))
  have hder2 : HasDerivAt (fun x ↦ 2 * sinh x / (1 + 2 * cosh x)) _ x :=
    ((hasDerivAt_id' _).sinh.const_mul 2).fun_div (((hasDerivAt_id' _).cosh.const_mul 2).const_add 1) (by positivity)
  rw [hder1.deriv, hder2.deriv]
  ring

end PairInteractionsAndSpinEntropyIn
